import Mathlib

/-!
# Occupation of a broadened level between two leads: derivatives with respect to chemical potential and level energy

A single level for spinless electrons lies between two leads at zero temperature. Both leads couple to it with the same energy-independent strength. The level energy is lev, and w > 0 is the total width of the level due to both leads (full width at half maximum). The chemical potentials of the left and right leads are ml and mr; when they are equal, their common value is mu. The stationary occupation of the level is taken as given: 1/2 + [arctan(2(ml − lev)/w) + arctan(2(mr − lev)/w)]/(2π), which becomes 1/2 + arctan(2(mu − lev)/w)/π for equal chemical potentials. The theorems differentiate these expressions, with w held fixed.
-/

open Real

namespace OccupationOfABroadenedLevelBetween

/-- For equal chemical potentials, the derivative of the level's occupation with respect to the common chemical potential mu is the Lorentzian w/((mu − lev)² + w²/4) divided by 2π. -/
theorem deriv_occupation_wrt_common_chemical_potential_eq_lorentzian (lev mu w : ℝ) (hw : 0 < w) (hne : (mu - lev) ^ 2 + w ^ 2 / 4 ≠ 0) :
    deriv (fun mu ↦ 1 / 2 + arctan (2 * (mu - lev) / w) / π) mu = w / ((mu - lev) ^ 2 + w ^ 2 / 4) / (2 * π) := by
  have hder : HasDerivAt (fun mu ↦ 1 / 2 + arctan (2 * (mu - lev) / w) / π) _ mu :=
    (((((hasDerivAt_id' _).sub_const lev).const_mul 2).div_const w).arctan.div_const π).const_add (1 / 2)
  rw [hder.deriv]
  field_simp
  ring

/-- With the chemical potentials ml and mr held fixed, the derivative of the occupation with respect to the level energy is −1/(πw) times the sum of 1/(1 + 4(ml − lev)²/w²) and 1/(1 + 4(mr − lev)²/w²). -/
theorem deriv_occupation_wrt_level_energy_under_bias (lev ml mr w : ℝ) (hw : 0 < w) (hne : 1 + 4 * (ml - lev) ^ 2 / w ^ 2 ≠ 0)
    (hne1 : 1 + 4 * (mr - lev) ^ 2 / w ^ 2 ≠ 0) :
    deriv (fun lev ↦ 1 / 2 + (arctan (2 * (ml - lev) / w) + arctan (2 * (mr - lev) / w)) / (2 * π)) lev = (-(1 / (1 + 4 * (ml - lev) ^ 2 / w ^ 2) + 1 / (1 + 4 * (mr - lev) ^ 2 / w ^ 2))) / (π * w) := by
  have hder : HasDerivAt (fun lev ↦ 1 / 2 + (arctan (2 * (ml - lev) / w) + arctan (2 * (mr - lev) / w)) / (2 * π)) _ lev :=
    ((((((hasDerivAt_id' _).const_sub ml).const_mul 2).div_const w).arctan.fun_add ((((hasDerivAt_id' _).const_sub mr).const_mul 2).div_const w).arctan).div_const (2 * π)).const_add (1 / 2)
  rw [hder.deriv]
  ring

end OccupationOfABroadenedLevelBetween
